import Mathlib

/-!
# Derivative of the Nosé–Poincaré Hamiltonian with respect to the thermostat coordinate

Nosé–Poincaré dynamics couples a classical system to a thermostat. Here the system has one coordinate q, with conjugate momentum p, mass ms and potential energy Us = q²/2 + q⁴/4. The thermostat has a dimensionless coordinate sv, its conjugate momentum w and an inertia Qs. The physical momentum is p/sv, so the kinetic energy is Ks = p²/(2·ms·sv²). With kT for Boltzmann's constant times the target temperature and gg for a numerical factor, the Nosé Hamiltonian is HN = Ks + Us + w²/(2·Qs) + gg·kT·ln sv. The Nosé–Poincaré Hamiltonian is HNP = sv·(HN − Hz), where the constant Hz is chosen in the dynamics as the initial value of HN. The theorems take q, p, sv, w, ms, Qs, gg, kT and Hz to be positive. Derivatives with respect to sv are at fixed q, p and w.
-/

open Real

namespace DerivativeOfTheNosPoincarHamiltonian

/-- The force on the thermostat coordinate, −∂HNP/∂sv, which is the rate of change of w in Hamilton's equations, equals 2·Ks − gg·kT − HNP/sv. -/
theorem force_on_thermostat_coordinate (q p sv w ms Qs gg kT Hz Ks Us HN HNP : ℝ) (hq : 0 < q) (hp : 0 < p) (hsv : 0 < sv)
    (hw : 0 < w) (hms : 0 < ms) (hQs : 0 < Qs) (hgg : 0 < gg) (hkT : 0 < kT) (hHz : 0 < Hz)
    (eKs : Ks = p ^ 2 / (2 * ms * sv ^ 2)) (eUs : Us = q ^ 2 / 2 + q ^ 4 / 4)
    (eHN : HN = Ks + Us + w ^ 2 / (2 * Qs) + gg * kT * log sv) (eHNP : HNP = sv * (HN - Hz)) :
    -deriv (fun sv ↦ sv * (p ^ 2 / (2 * ms * sv ^ 2) + (q ^ 2 / 2 + q ^ 4 / 4) + w ^ 2 / (2 * Qs) + gg * kT * log sv - Hz)) sv = 2 * Ks - gg * kT - HNP / sv := by
  subst eHNP eHN eUs eKs
  have hder : HasDerivAt (fun sv ↦ sv * (p ^ 2 / (2 * ms * sv ^ 2) + (q ^ 2 / 2 + q ^ 4 / 4) + w ^ 2 / (2 * Qs) + gg * kT * log sv - Hz)) _ sv :=
    (hasDerivAt_id' _).fun_mul ((((((hasDerivAt_const _ (p ^ 2)).fun_div (((hasDerivAt_id' _).fun_pow 2).const_mul (2 * ms)) (by positivity)).add_const (q ^ 2 / 2 + q ^ 4 / 4)).add_const (w ^ 2 / (2 * Qs))).fun_add (((hasDerivAt_id' _).log (by positivity)).const_mul (gg * kT))).sub_const Hz)
  rw [hder.deriv]
  grind

/-- The derivative ∂HNP/∂sv is the sum of Us − Ks + gg·kT·(1 + ln sv) − Hz, which does not contain the thermostat momentum w, and the thermostat's kinetic energy w²/(2·Qs). -/
theorem thermostat_derivative_splits_off_thermostat_kinetic_energy (q p sv w ms Qs gg kT Hz Ks Us : ℝ) (hq : 0 < q) (hp : 0 < p) (hsv : 0 < sv) (hw : 0 < w)
    (hms : 0 < ms) (hQs : 0 < Qs) (hgg : 0 < gg) (hkT : 0 < kT) (hHz : 0 < Hz)
    (eKs : Ks = p ^ 2 / (2 * ms * sv ^ 2)) (eUs : Us = q ^ 2 / 2 + q ^ 4 / 4) :
    deriv (fun sv ↦ sv * (p ^ 2 / (2 * ms * sv ^ 2) + (q ^ 2 / 2 + q ^ 4 / 4) + w ^ 2 / (2 * Qs) + gg * kT * log sv - Hz)) sv = Us - Ks + gg * kT * (1 + log sv) - Hz + w ^ 2 / (2 * Qs) := by
  subst eUs eKs
  have hder : HasDerivAt (fun sv ↦ sv * (p ^ 2 / (2 * ms * sv ^ 2) + (q ^ 2 / 2 + q ^ 4 / 4) + w ^ 2 / (2 * Qs) + gg * kT * log sv - Hz)) _ sv :=
    (hasDerivAt_id' _).fun_mul ((((((hasDerivAt_const _ (p ^ 2)).fun_div (((hasDerivAt_id' _).fun_pow 2).const_mul (2 * ms)) (by positivity)).add_const (q ^ 2 / 2 + q ^ 4 / 4)).add_const (w ^ 2 / (2 * Qs))).fun_add (((hasDerivAt_id' _).log (by positivity)).const_mul (gg * kT))).sub_const Hz)
  rw [hder.deriv]
  grind

end DerivativeOfTheNosPoincarHamiltonian
